import Mathlib

/-!
# Threshold conditions for s and p levels in a spherical square well

A spinless particle of mass m moves in three dimensions in a spherical well, with potential −V₀ for r < R (V₀ > 0) and zero outside. In the theorems, x is the dimensionless well strength x = √(2mV₀R²)/ħ > 0, and derivatives are taken with respect to x. As the well deepens, each new bound level enters at zero energy. There the interior radial solution of angular momentum l, the spherical Bessel function jₗ(xr/R), must join the exterior solution (r/R)^(−l−1) with matching logarithmic derivative at r = R. This gives the threshold condition x jₗ′(x) + (l+1) jₗ(x) = 0, which is taken as a premise. The theorems evaluate its left side for j₀(x) = sin x / x and j₁(x) = sin x / x² − cos x / x.
-/

open Real

namespace ThresholdConditionsForSAndP

/-- For x > 0, the left side of the threshold condition for l = 0, x j₀′(x) + j₀(x), equals cos x. -/
theorem s_wave_threshold_expression_eq_cos (x : ℝ) (hx : 0 < x) :
    x * deriv (fun x ↦ sin x / x) x + sin x / x = cos x := by
  have hder : HasDerivAt (fun x ↦ sin x / x) _ x :=
    (hasDerivAt_id' _).sin.fun_div (hasDerivAt_id' _) (by positivity)
  rw [hder.deriv]
  field_simp
  ring

/-- For x > 0, the left side of the threshold condition for l = 1, x j₁′(x) + 2 j₁(x), equals sin x. -/
theorem p_wave_threshold_expression_eq_sin (x : ℝ) (hx : 0 < x) :
    x * deriv (fun x ↦ sin x / x ^ 2 - cos x / x) x + 2 * (sin x / x ^ 2 - cos x / x) = sin x := by
  have hder : HasDerivAt (fun x ↦ sin x / x ^ 2 - cos x / x) _ x :=
    ((hasDerivAt_id' _).sin.fun_div ((hasDerivAt_id' _).fun_pow 2) (by positivity)).fun_sub ((hasDerivAt_id' _).cos.fun_div (hasDerivAt_id' _) (by positivity))
  rw [hder.deriv]
  field_simp
  ring

end ThresholdConditionsForSAndP
